import Mathlib

/-!
# Velocity along the separatrix of the double well and the Morse oscillator

A classical particle of mass m moves in a potential V without driving. Its zero-energy orbit, the separatrix, encloses the bound states of the well. In both theorems t is the time elapsed since the turning point of this orbit. The orbits below are taken as given, and the theorems compute their time derivatives.

For the dimensionless double well V = −x²/2 + x⁴/4 with m = 1, the separatrix of the right-hand well is x(t) = √2/cosh t.

For the Morse potential V = D(exp(−2aq) − 2 exp(−aq)), q is the bond displacement from equilibrium, D the well depth and m the reduced mass. The symbol av stands for a, the inverse of the potential's range, and W for the small-oscillation angular frequency a√(2D/m). The separatrix is q(t) = log((1 + W²t²)/2)/av, where log is the natural logarithm.
-/

open Real

namespace VelocityAlongTheSeparatrixOfThe

/-- Along the double-well separatrix x(t) = √2/cosh t, the velocity is dx/dt = −√2 sinh t/cosh² t. -/
theorem double_well_separatrix_velocity (t : ℝ) :
    deriv (fun t ↦ √2 / cosh t) t = (-√2) * sinh t / (cosh t) ^ 2 := by
  have hder : HasDerivAt (fun t ↦ √2 / cosh t) _ t :=
    (hasDerivAt_const _ (√2)).fun_div (hasDerivAt_id' _).cosh (by positivity)
  rw [hder.deriv]
  ring

/-- For positive W and av, the velocity along the Morse separatrix q(t) = log((1 + W²t²)/2)/av is dq/dt = 2W²t/(av(1 + W²t²)). -/
theorem morse_separatrix_velocity (t W av : ℝ) (hW : 0 < W) (hav : 0 < av) (hne : av * (1 + W ^ 2 * t ^ 2) ≠ 0) :
    deriv (fun t ↦ log ((1 + W ^ 2 * t ^ 2) / 2) / av) t = 2 * W ^ 2 * t / (av * (1 + W ^ 2 * t ^ 2)) := by
  have hder : HasDerivAt (fun t ↦ log ((1 + W ^ 2 * t ^ 2) / 2) / av) _ t :=
    ((((((hasDerivAt_id' _).fun_pow 2).const_mul (W ^ 2)).const_add 1).div_const 2).log (by positivity)).div_const av
  rw [hder.deriv]
  field_simp
  ring

end VelocityAlongTheSeparatrixOfThe
